import Mathlib

/-!
# Finding the right fringe from two gratings of different pitch

Two gratings share a displacement xs. Their interference signals have periods ps and ps + ds (ds > 0) and phase errors ea and eb, expressed as lengths, so their unwrapped phases in cycles are (xs + ea)/ps and (xs + eb)/(ps + ds). The beat period is Λ = ps(ps + ds)/ds. The beat decoder's coarse position is Λ times the phase difference, assuming no wrap.

Alternatively, a pair search fits a position zz by least squares, with positive weights Wa and Wb, to candidate positions za and zb, one from each signal. For commensurate periods pa·gs and qa·gs (pa, qa coprime positive integers, gs a length), the mismatch za − zb equals ea + j·gs. In this expression alone, ea denotes the first error minus the second; j is an integer, zero for the right pair.
-/

open Real

namespace FindingTheRightFringeFromTwo

/-- The difference of the two unwrapped phases equals (xs + ea)/Λ plus the error difference ea − eb divided by the longer period. -/
theorem beat_phase_eq_position_term_add_error_term (xs ea eb ps ds : ℝ) (hps : 0 < ps) (hds : 0 < ds) :
    (xs + ea) / ps - (xs + eb) / (ps + ds) = (xs + ea) / (ps * (ps + ds) / ds) + (ea - eb) / (ps + ds) := by
  field_simp
  ring

/-- Without a wrap, the coarse position equals xs + ea, the displacement plus the first signal's error, plus the error difference ea − eb multiplied by ps/ds. -/
theorem coarse_position_eq_fine_position_add_scaled_error_difference (xs ea eb ps ds : ℝ) (hps : 0 < ps) (hds : 0 < ds) :
    ps * (ps + ds) / ds * ((xs + ea) / ps - (xs + eb) / (ps + ds)) = xs + ea + ps * (ea - eb) / ds := by
  field_simp
  ring

/-- Without a wrap, the coarse position minus the true displacement is ((ps + ds)·ea − ps·eb)/ds. -/
theorem coarse_position_error (xs ea eb ps ds : ℝ) (hps : 0 < ps) (hds : 0 < ds) :
    ps * (ps + ds) / ds * ((xs + ea) / ps - (xs + eb) / (ps + ds)) - xs = ((ps + ds) * ea - ps * eb) / ds := by
  field_simp
  ring

/-- The weighted sum of squared distances from zz to the two candidates has zero derivative with respect to zz at their weighted mean. -/
theorem weighted_squares_stationary_at_weighted_mean (za zb Wa Wb : ℝ) (hWa : 0 < Wa) (hWb : 0 < Wb) :
    deriv (fun zz ↦ Wa * (za - zz) ^ 2 + Wb * (zb - zz) ^ 2) ((Wa * za + Wb * zb) / (Wa + Wb)) = 0 := by
  have hder : HasDerivAt (fun zz ↦ Wa * (za - zz) ^ 2 + Wb * (zb - zz) ^ 2) _ ((Wa * za + Wb * zb) / (Wa + Wb)) :=
    ((((hasDerivAt_id' _).const_sub za).fun_pow 2).const_mul Wa).fun_add ((((hasDerivAt_id' _).const_sub zb).fun_pow 2).const_mul Wb)
  rw [hder.deriv]
  field_simp
  ring

/-- At the weighted mean of the two candidates, the weighted sum of squared distances equals their squared mismatch times Wa·Wb/(Wa + Wb). -/
theorem weighted_squares_at_weighted_mean (za zb Wa Wb : ℝ) (hWa : 0 < Wa) (hWb : 0 < Wb) :
    Wa * (za - (Wa * za + Wb * zb) / (Wa + Wb)) ^ 2 + Wb * (zb - (Wa * za + Wb * zb) / (Wa + Wb)) ^ 2 = Wa * Wb * (za - zb) ^ 2 / (Wa + Wb) := by
  field_simp
  ring

/-- With ea the difference of the two errors, the squared mismatch of a pair with j > 0 minus that of the right pair equals j·gs·(j·gs + 2·ea). -/
theorem squared_mismatch_difference_from_right_pair (ea gs j : ℝ) (hgs : 0 < gs) (hj : 0 < j) :
    (ea + j * gs) ^ 2 - ea ^ 2 = j * gs * (j * gs + 2 * ea) := by
  ring

/-- The second signal's phase at displacement xs + ps with error +ds/2 is exactly one cycle greater than its phase at displacement xs with error −ds/2. -/
theorem second_phase_differs_by_one_cycle_for_opposite_errors (xs ps ds : ℝ) (hps : 0 < ps) (hds : 0 < ds) :
    (xs + ps + ds / 2) / (ps + ds) - (xs - ds / 2) / (ps + ds) = 1 := by
  field_simp
  ring

/-- The product of Λ − ps, the beat decoder's guaranteed range, and ds/2, its tolerance on the error difference, is half the square of the shorter period. -/
theorem beat_decoder_range_times_tolerance (ps ds : ℝ) (hps : 0 < ps) (hds : 0 < ds) :
    (ps * (ps + ds) / ds - ps) * ds / 2 = ps ^ 2 / 2 := by
  field_simp
  ring

/-- The product of pa·qa·gs, the range of the pair search, and gs/2, its tolerance on the error difference, is half the product of the two periods. -/
theorem pair_search_range_times_tolerance (gs pa qa : ℝ) (hgs : 0 < gs) (hpa : 0 < pa) (hqa : 0 < qa) :
    pa * qa * gs * gs / 2 = pa * gs * (qa * gs) / 2 := by
  ring

end FindingTheRightFringeFromTwo
